import Mathlib

/-!
# Two derivatives for the absorption correction in thin-film X-ray analysis

An electron beam crosses a homogeneous film of elements A and B, of density ρ and thickness t, and generates one characteristic X-ray line of each uniformly in depth. The photons are attenuated by the Beer–Lambert law on their way to the detector. The ratio of the counts, multiplied by the Cliff–Lorimer factor and an absorption correction, gives the ratio of the mass fractions. The correction depends on the composition and on the combination ρt/sin(th), where th is the take-off angle in radians, measured from the film surface. With c the mass fraction of A, the variable y = ln[c/(1 − c)] is the logarithm of the mass ratio of A to B, so c = 1/(1 + exp(−y)). The theorems are two calculus steps used in finding how the correction responds to the composition and to the take-off angle.
-/

open Real

namespace TwoDerivativesForTheAbsorptionCorrection

/-- For y > 0, the derivative of the mass fraction c = 1/(1 + exp(−y)) with respect to the logarithmic mass ratio y equals c(1 − c). -/
theorem mass_fraction_deriv_wrt_log_mass_ratio (y : ℝ) (hy : 0 < y) :
    deriv (fun y ↦ 1 / (1 + exp (-y))) y = 1 / (1 + exp (-y)) * (1 - 1 / (1 + exp (-y))) := by
  have hder : HasDerivAt (fun y ↦ 1 / (1 + exp (-y))) _ y :=
    (hasDerivAt_const _ 1).fun_div ((hasDerivAt_id' _).fun_neg.exp.const_add 1) (by positivity)
  rw [hder.deriv]
  field_simp
  ring

/-- For a take-off angle th > 0 with sin(th) ≠ 0, the derivative of ln(1/sin(th)), the logarithm of the path factor cosec(th), with respect to th equals −cos(th)/sin(th), that is, −cot(th). -/
theorem log_cosec_take_off_angle_deriv_eq_neg_cot (th : ℝ) (hth : 0 < th) (hne : sin th ≠ 0) :
    deriv (fun th ↦ log (1 / sin th)) th = (-cos th) / sin th := by
  have hder : HasDerivAt (fun th ↦ log (1 / sin th)) _ th :=
    ((hasDerivAt_const _ 1).fun_div (hasDerivAt_id' _).sin hne).log (by positivity)
  rw [hder.deriv]
  field_simp
  ring

end TwoDerivativesForTheAbsorptionCorrection
